import Mathlib

/-!
# Radial Dirac s-wave identities behind the symmetry of PAW projectors

In the projector augmented-wave (PAW) method, the symmetry of the projector coefficients depends on the Wronskian of two partial waves at the core radius. Here two Dirac s₁/₂ waves with energies ea, eb (rest energy excluded) share one real potential, in Hartree atomic units. At radius r > 0, vv is the potential, Pa, Pb are the large and Qa, Qb the small components (r times the radial parts), and dPa, dPb, dQa, dQb are real numbers standing for their r-derivatives. With al > 0 the fine-structure constant and mass factor Ma = 1 + al²(ea − vv)/2, the premises are the radial Dirac equations dPa = Pa/r + 2·Ma·Qa/al and dQa = −Qa/r − al(ea − vv)Pa, and likewise for wave b with Mb.

For hydrogen, u1 = r·exp(−r) is the Schrödinger 1s wave, and g1 = −r·exp(−r); to leading order its small component is al·g1/2.
-/

open Real

namespace RadialDiracSWaveIdentitiesBehind

/-- For two waves obeying the radial Dirac equations in the same potential, the product-rule expression for the r-derivative of Pa·Qb − Pb·Qa equals al·(ea − eb) times the overlap density Pa·Pb + Qa·Qb. -/
theorem dirac_cross_product_derivative_eq_energy_difference_mul_overlap_density (r al Pa Pb Qa Qb ea eb vv Ma dPa Mb dPb dQa dQb : ℝ) (hr : 0 < r) (hal : 0 < al)
    (eMa : Ma = 1 + al ^ 2 * (ea - vv) / 2) (edPa : dPa = Pa / r + 2 * Ma * Qa / al)
    (eMb : Mb = 1 + al ^ 2 * (eb - vv) / 2) (edPb : dPb = Pb / r + 2 * Mb * Qb / al)
    (edQa : dQa = (-Qa) / r - al * (ea - vv) * Pa)
    (edQb : dQb = (-Qb) / r - al * (eb - vv) * Pb) :
    dPa * Qb + Pa * dQb - dPb * Qa - Pb * dQa = al * (ea - eb) * (Pa * Pb + Qa * Qb) := by
  subst edQb edQa edPb eMb edPa eMa
  field_simp
  ring

/-- By the Dirac equations for dPa and dPb, half the Wronskian of the two large components equals (Pa·Qb − Pb·Qa)/al plus the mass-factor term (al/2)·[(eb − vv)·Pa·Qb − (ea − vv)·Pb·Qa]. -/
theorem half_wronskian_of_large_components_in_terms_of_small_components (r al Pa Pb Qa Qb ea eb vv Ma dPa Mb dPb : ℝ) (hr : 0 < r) (hal : 0 < al)
    (eMa : Ma = 1 + al ^ 2 * (ea - vv) / 2) (edPa : dPa = Pa / r + 2 * Ma * Qa / al)
    (eMb : Mb = 1 + al ^ 2 * (eb - vv) / 2) (edPb : dPb = Pb / r + 2 * Mb * Qb / al) :
    (Pa * dPb - Pb * dPa) / 2 = (Pa * Qb - Pb * Qa) / al + al / 2 * ((eb - vv) * Pa * Qb - (ea - vv) * Pb * Qa) := by
  subst edPb eMb edPa eMa
  field_simp
  ring

/-- For the hydrogen 1s wave u1 = r·exp(−r) at r > 0, the combination du1/dr − u1/r equals g1 = −r·exp(−r). -/
theorem hydrogen_1s_derivative_minus_wave_over_radius (r g1 u1 : ℝ) (hr : 0 < r) (eg1 : g1 = (-r) * exp (-r)) (eu1 : u1 = r * exp (-r)) :
    deriv (fun r ↦ r * exp (-r)) r - u1 / r = g1 := by
  subst eu1 eg1
  have hder : HasDerivAt (fun r ↦ r * exp (-r)) _ r :=
    (hasDerivAt_id' _).fun_mul (hasDerivAt_id' _).fun_neg.exp
  rw [hder.deriv]
  field_simp
  ring

end RadialDiracSWaveIdentitiesBehind
